import Mathlib

/-!
# Blind wavelengths of two stacked gratings

Two weak, thin gratings of equal pitch p lie one above the other, the top one at the air face of a lossless film of refractive index nn, the bottom one a depth t below it in the same index. Light of vacuum wavelength λ arrives at normal incidence. To first order in the grating strengths, a first reflected order combines light diffracted at the top grating with light diffracted at the bottom one, and the film puts the phase β = (2πt/λ)(nn + √(nn² − λ²/p²)) between them. The overlay signal, the intensity difference of orders +1 and −1, vanishes when β = mπ for an integer m, that is, when √(nn² − λ²/p²) = mλ/(2t) − nn. Squaring this condition leads to the wavelength lams = 4·m·nn·t·p²/(m²p² + 4t²). In the theorems m is any positive real number.
-/

open Real

namespace BlindWavelengthsOfTwoStackedGratings

/-- The wavelength lams satisfies the squared phase condition: nn² − lams²/p² equals the square of m·lams/(2t) − nn. -/
theorem wavelength_satisfies_squared_phase_condition (p t nn m lams : ℝ) (hp : 0 < p) (ht : 0 < t) (hnn : 0 < nn) (hm : 0 < m)
    (elams : lams = 4 * m * nn * t * p ^ 2 / (m ^ 2 * p ^ 2 + 4 * t ^ 2)) :
    nn ^ 2 - lams ^ 2 / p ^ 2 = (m * lams / (2 * t) - nn) ^ 2 := by
  subst elams
  field_simp
  ring

/-- At the wavelength lams, the right side of the unsquared phase condition, m·lams/(2t) − nn, equals nn·(m²p² − 4t²)/(m²p² + 4t²). -/
theorem phase_condition_right_side_at_wavelength (p t nn m lams : ℝ) (hp : 0 < p) (ht : 0 < t) (hnn : 0 < nn) (hm : 0 < m)
    (elams : lams = 4 * m * nn * t * p ^ 2 / (m ^ 2 * p ^ 2 + 4 * t ^ 2)) :
    m * lams / (2 * t) - nn = nn * (m ^ 2 * p ^ 2 - 4 * t ^ 2) / (m ^ 2 * p ^ 2 + 4 * t ^ 2) := by
  subst elams
  field_simp
  ring

end BlindWavelengthsOfTwoStackedGratings
